import Mathlib

/-!
# Identities for the truncation error of the Kramers–Kronig integral for f₁

An atom with Z electrons responds linearly and causally to a uniform field Re[F exp(−iωt)]. Its scattering factor f₁ − i·f₂ is its polarisability divided by the free-electron value −q²/(mω²), and f₁(E) = Z − (2/π) P∫₀^∞ u·f₂(u)/(u² − E²) du, with P the principal value. Stopping this integral at Eₘ > E omits the oscillator strength above Eₘ, weighted with the kernel K = 1/(1 − E²/u²).

In SI units, m is the electron mass, −q its charge, ez the vacuum permittivity ε₀, cc the speed of light c, om the angular frequency ω, and fb is f₂. The classical electron radius is rₑ = q²/(4πε₀mc²) and the wavelength λ = 2πc/ω. Further, u is the photon energy integrated over, w is the photon energy E, and xa = E²/Eₘ², xb = E′²/Eₘ² for two photon energies E, E′.
-/

open Real

namespace IdentitiesForTheTruncationErrorOf

/-- The mean absorbed power q²f₂/(2mω) divided by the intensity ε₀c/2, both per unit |F|², equals 2rₑλf₂. This ratio is the absorption cross-section. -/
theorem absorbed_power_over_intensity_eq_two_re_lambda_f2 (m q ez cc om fb : ℝ) (hm : 0 < m) (hq : 0 < q) (hez : 0 < ez) (hcc : 0 < cc)
    (hom : 0 < om) (hfb : 0 < fb) :
    q ^ 2 * fb / (2 * m * om) / (ez * cc / 2) = 2 * (q ^ 2 / (4 * π * ez * m * cc ^ 2)) * (2 * π * cc / om) * fb := by
  field_simp
  ring

/-- For positive u ≠ E, the factors 1/(u − E) and 1/(u + E) from the positive- and negative-energy halves of the dispersion integral add up to 2u/(u² − E²). -/
theorem positive_and_negative_energy_denominators_combine (u w : ℝ) (hu : 0 < u) (hw : 0 < w) (hne : u - w ≠ 0) (hne1 : u ^ 2 - w ^ 2 ≠ 0) :
    1 / (u - w) + 1 / (u + w) = 2 * u / (u ^ 2 - w ^ 2) := by
  field_simp
  ring

/-- For positive u ≠ E, K/u equals u/(u² − E²), the factor that multiplies f₂ in the dispersion integral. -/
theorem kernel_over_energy_eq_dispersion_weight (u w : ℝ) (hu : 0 < u) (hw : 0 < w) (hne : 1 - w ^ 2 / u ^ 2 ≠ 0)
    (hne1 : u ^ 2 - w ^ 2 ≠ 0) :
    1 / u / (1 - w ^ 2 / u ^ 2) = u / (u ^ 2 - w ^ 2) := by
  field_simp

/-- For positive u ≠ E, the kernel satisfies 1 − K = −E²/(u² − E²). -/
theorem one_sub_kernel_eq (u w : ℝ) (hu : 0 < u) (hw : 0 < w) (hne : 1 - w ^ 2 / u ^ 2 ≠ 0)
    (hne1 : u ^ 2 - w ^ 2 ≠ 0) :
    1 - 1 / (1 - w ^ 2 / u ^ 2) = (-w ^ 2) / (u ^ 2 - w ^ 2) := by
  field_simp
  ring

/-- At fixed photon energy E, the derivative of K with respect to u is −2E²u/(u² − E²)², for positive u ≠ E. -/
theorem kernel_deriv_in_integration_energy (u w : ℝ) (hu : 0 < u) (hw : 0 < w) (hne : 1 - w ^ 2 / u ^ 2 ≠ 0)
    (hne1 : (u ^ 2 - w ^ 2) ^ 2 ≠ 0) :
    deriv (fun u ↦ 1 / (1 - w ^ 2 / u ^ 2)) u = (-2) * w ^ 2 * u / (u ^ 2 - w ^ 2) ^ 2 := by
  have hder : HasDerivAt (fun u ↦ 1 / (1 - w ^ 2 / u ^ 2)) _ u :=
    (hasDerivAt_const _ 1).fun_div (((hasDerivAt_const _ (w ^ 2)).fun_div ((hasDerivAt_id' _).fun_pow 2) (by positivity)).const_sub 1) hne
  rw [hder.deriv]
  field_simp
  ring

/-- At u = Eₘ, the kernel for photon energy E′ minus the kernel for E, 1/(1 − xb) − 1/(1 − xa), equals (xb − xa)/((1 − xa)(1 − xb)), provided neither energy equals Eₘ. -/
theorem kernel_difference_at_cutoff (xa xb : ℝ) (hxa : 0 < xa) (hxb : 0 < xb) (hne : 1 - xb ≠ 0) (hne1 : 1 - xa ≠ 0)
    (hne2 : (1 - xa) * (1 - xb) ≠ 0) :
    1 / (1 - xb) - 1 / (1 - xa) = (xb - xa) / ((1 - xa) * (1 - xb)) := by
  field_simp
  ring

/-- The free-electron polarisability divided by the vacuum permittivity, −q²/(ε₀mω²), equals −rₑλ²/π. -/
theorem free_electron_polarisability_over_eps0_eq (m q ez cc om : ℝ) (hm : 0 < m) (hq : 0 < q) (hez : 0 < ez) (hcc : 0 < cc) (hom : 0 < om) :
    (-q ^ 2) / (ez * m * om ^ 2) = (-(q ^ 2 / (4 * π * ez * m * cc ^ 2))) * (2 * π * cc / om) ^ 2 / π := by
  field_simp
  ring

end IdentitiesForTheTruncationErrorOf
